import Mathlib

/-!
# Born–Mayer model of a rocksalt crystal: equilibrium and the pressure derivative of the bulk modulus

A static rocksalt crystal of point charges ±ze has, per formula unit, the energy U(r) = −A/r + C·exp(−r/ρ), where r is the nearest-neighbour distance. Here A = Mz²e²/(4πε₀), with Madelung constant M, elementary charge e and vacuum permittivity ε₀; C and ρ are the strength per formula unit and the range of the nearest-neighbour repulsion. Only uniform changes of r are considered.

In the theorems, r0 is a distance at which U is stationary, and x = r0/ρ. Thus ρ = r0/x, and U′(r0) = 0 gives C = A·exp(x)/(r0·x). The crystal corresponds to the local minimum, x > 2. There, at zero pressure, the model gives the derivative of the bulk modulus B with respect to the pressure P as dB/dP = 1 + (x² − 6)/(3(x − 2)). The theorems are algebra and calculus steps involving these expressions.
-/

open Real

namespace BornMayerModelOfARocksalt

/-- For positive r0, A and x, inserting the stationary-point expressions C = A·exp(x)/(r0·x) and ρ = r0/x into the ratio A/(Cρ) gives x²·exp(−x). -/
theorem coulomb_to_repulsion_ratio_at_stationary_point (r0 A x : ℝ) (hr0 : 0 < r0) (hA : 0 < A) (hx : 0 < x) :
    A / (A * exp x / (r0 * x) * (r0 / x)) = x ^ 2 * exp (-x) := by
  simp only [Real.exp_add, Real.exp_sub, Real.exp_neg]
  field_simp

/-- For x > 0, the function x²·exp(−x) in the stationarity condition has the derivative x(2 − x)·exp(−x) with respect to x. -/
theorem deriv_of_stationarity_function (x : ℝ) (hx : 0 < x) :
    deriv (fun x ↦ x ^ 2 * exp (-x)) x = x * (2 - x) * exp (-x) := by
  have hder : HasDerivAt (fun x ↦ x ^ 2 * exp (-x)) _ x :=
    ((hasDerivAt_id' _).fun_pow 2).fun_mul (hasDerivAt_id' _).fun_neg.exp
  rw [hder.deriv]
  ring

/-- For x > 0 and x ≠ 2, the expression 1 + (x² − 6)/(3(x − 2)) for dB/dP at zero pressure equals (x + 5)/3 − 2/(3(x − 2)). -/
theorem bulk_modulus_pressure_derivative_partial_fractions (x : ℝ) (hx : 0 < x) (hne : 3 * (x - 2) ≠ 0) :
    1 + (x ^ 2 - 6) / (3 * (x - 2)) = (x + 5) / 3 - 2 / (3 * (x - 2)) := by
  grind

end BornMayerModelOfARocksalt
